import Mathlib

/-!
# Output overshoot of a complementary inverter

The input of a complementary inverter rises from 0 to the supply voltage v, while the output starts at v. The constant capacitance cg couples input and output, cl is the capacitance from the output to all nodes at fixed potential, and ctot = cg + cl.

For a linear input ramp of duration T, the p-channel transistor is modelled as a constant conductance g between output and supply rail, and the n-channel transistor carries no current. Then xs is the output potential minus v at time t after the start of the ramp.

For a step so fast that the transistors supply no charge, dl = v · cg / (cg + cl) is the rise of the output above v.
-/

open Real

namespace OutputOvershootOfAComplementaryInverter

/-- The excursion (cg · v / (g · T)) · (1 − exp(−t · g / ctot)) satisfies the current balance of the output node during the ramp: ctot times its time derivative plus g times the excursion equals cg · v / T. -/
theorem ramp_excursion_satisfies_current_balance (cg cl v g T t ctot xs : ℝ) (hcg : 0 < cg) (hcl : 0 < cl) (hv : 0 < v) (hg : 0 < g)
    (hT : 0 < T) (ht : 0 < t) (ectot : ctot = cg + cl)
    (exs : xs = cg * v / (g * T) * (1 - exp ((-t) * g / ctot))) :
    ctot * deriv (fun t ↦ cg * v / (g * T) * (1 - exp ((-t) * g / (cg + cl)))) t + g * xs = cg * v / T := by
  subst exs ectot
  have hder : HasDerivAt (fun t ↦ cg * v / (g * T) * (1 - exp ((-t) * g / (cg + cl)))) _ t :=
    ((((hasDerivAt_id' _).fun_neg.mul_const g).div_const (cg + cl)).exp.const_sub 1).const_mul (cg * v / (g * T))
  rw [hder.deriv]
  field_simp
  ring

/-- The formula for the excursion during the ramp gives zero at time 0. -/
theorem ramp_excursion_zero_at_start (cg cl v g T : ℝ) (hcg : 0 < cg) (hcl : 0 < cl) (hv : 0 < v) (hg : 0 < g) (hT : 0 < T) :
    cg * v / (g * T) * (1 - exp ((-0) * g / (cg + cl))) = 0 := by
  norm_num

/-- The charge cg · (v − dl) delivered to the input-output coupling in the fast step equals v times the series capacitance of cg and cl. -/
theorem fast_step_coupling_charge_eq_series_capacitance_mul_voltage (cg cl v dl : ℝ) (hcg : 0 < cg) (hcl : 0 < cl) (hv : 0 < v)
    (edl : dl = v * cg / (cg + cl)) :
    cg * (v - dl) = v * cg * cl / (cg + cl) := by
  subst edl
  field_simp
  ring

/-- The net charge ctot · (v + dl) to be removed to bring the output from v + dl to 0, with the input held at v, equals (cl + 2 · cg) · v. -/
theorem discharge_after_overshoot_counts_coupling_twice (cg cl v ctot dl : ℝ) (hcg : 0 < cg) (hcl : 0 < cl) (hv : 0 < v) (ectot : ctot = cg + cl)
    (edl : dl = v * cg / (cg + cl)) :
    ctot * (v + dl) = (cl + 2 * cg) * v := by
  subst edl ectot
  field_simp
  ring

end OutputOvershootOfAComplementaryInverter
